import Mathlib

/-!
# Avrami kinetics at the midplane of a crystallising film

A laterally infinite amorphous film of thickness dd crystallises isothermally from time t = 0. Nuclei appear independently and uniformly at a constant rate II per unit amorphous volume and grow isotropically at constant speed uu. The faces stop growth and add no nuclei. The crystallised fraction of the midplane is 1 − exp(−Y), where Y is the mean number of nuclei able to reach a midplane point by time t.

The scaled time is x = t/t₀, with crossover time t₀ = dd/(2·uu), so the largest growth radius is R = uu·t = x·dd/2. The theorems take these expressions as given: Y = π·II·uu³·t⁴/3 for x ≤ 1 (and at all times in an unbounded body), and Y = (π·II/uu)(dd·R³/3 − dd³·R/12 + dd⁴/48) for x ≥ 1. Write Y₀ = π·II·dd⁴/(48·uu). The local Avrami exponent is x·d ln(Y/Y₀)/dx; log denotes the natural logarithm.
-/

open Real

namespace AvramiKineticsAtTheMidplaneOf

/-- At t = x·dd/(2·uu), the early-time expression π·II·uu³·t⁴/3 for Y equals Y₀·x⁴. -/
theorem early_mean_nucleus_count_in_scaled_time (x dd uu II : ℝ) (hx : 0 < x) (hdd : 0 < dd) (huu : 0 < uu) (hII : 0 < II) :
    π * II * uu ^ 3 * (x * dd / (2 * uu)) ^ 4 / 3 = π * II * dd ^ 4 / (48 * uu) * x ^ 4 := by
  field_simp
  ring

/-- With R = x·dd/2, the expression for Y after the crossover, (π·II/uu)(dd·R³/3 − dd³·R/12 + dd⁴/48), equals Y₀·(2x³ − 2x + 1). -/
theorem late_mean_nucleus_count_in_scaled_time (x dd uu II : ℝ) (hx : 0 < x) (hdd : 0 < dd) (huu : 0 < uu) (hII : 0 < II) :
    π * II / uu * (dd * (x * dd / 2) ^ 3 / 3 - dd ^ 3 * (x * dd / 2) / 12 + dd ^ 4 / 48) = π * II * dd ^ 4 / (48 * uu) * (2 * x ^ 3 - 2 * x + 1) := by
  ring

/-- For the early-time form Y/Y₀ = x⁴, the local Avrami exponent x·d ln(x⁴)/dx equals 4 for x > 0. -/
theorem early_avrami_exponent_eq_four (x : ℝ) (hx : 0 < x) :
    x * deriv (fun x ↦ log (x ^ 4)) x = 4 := by
  have hder : HasDerivAt (fun x ↦ log (x ^ 4)) _ x :=
    ((hasDerivAt_id' _).fun_pow 4).log (by positivity)
  rw [hder.deriv]
  field_simp
  ring

/-- The unbounded-body expression x⁴ for Y/Y₀ minus the film's expression after the crossover, 2x³ − 2x + 1, equals (x − 1)³(x + 1). -/
theorem unbounded_minus_film_count_factorisation (x : ℝ) (hx : 0 < x) :
    x ^ 4 - (2 * x ^ 3 - 2 * x + 1) = (x - 1) ^ 3 * (x + 1) := by
  ring

end AvramiKineticsAtTheMidplaneOf
